import Mathlib

/-!
# Phase modulation and crosstalk sensitivity of two sinusoidally bent waveguides

Two identical lossless single-mode waveguides follow the curve aa·cos(2πz/pp), with amplitude aa and period pp along the axis z, displaced transversely from each other by dd. Their effective index is nn at vacuum wavelength ll, so β = 2π·nn/ll. To first order in the slope, facing points differ in phase by −β·dd times the slope. With ξ the amplitude of this phase and κ the straight-guide coupling, the period-averaged coupling is κJ₀(ξ). The design sits at the first zero of J₀.

In the wavelength theorem, y is the varying wavelength, ll and nn are design values, and gg is the group index. In the spacing theorem, y is the increase in spacing and gg is the decay constant in κ ∝ exp(−gg·y). With J₀ linearised about its zero, the averaged coupling is then proportional to y·exp(−gg·y).
-/

open Real

namespace PhaseModulationAndCrosstalkSensitivityOf

/-- The first-order phase difference, −β·dd times the slope of the centre line, equals ξ·sin(2πz/pp) with ξ = 4π²·nn·aa·dd/(ll·pp). -/
theorem phase_offset_is_sinusoidal (z nn aa dd ll pp : ℝ) (hz : 0 < z) (hnn : 0 < nn) (haa : 0 < aa) (hdd : 0 < dd)
    (hll : 0 < ll) (hpp : 0 < pp) :
    (-(2 * π * nn / ll)) * dd * deriv (fun z ↦ aa * cos (2 * π * z / pp)) z = 4 * π ^ 2 * nn * aa * dd / (ll * pp) * sin (2 * π * z / pp) := by
  have hder : HasDerivAt (fun z ↦ aa * cos (2 * π * z / pp)) _ z :=
    (((hasDerivAt_id' _).const_mul (2 * π)).div_const pp).cos.const_mul aa
  rw [hder.deriv]
  ring

/-- For the linear dispersion n(y) = nn − (gg − nn)(y − ll)/ll with group index gg, the derivative of n(y)/y with respect to the wavelength y at y = ll, divided by its value nn/ll there, is −gg/(nn·ll). -/
theorem relative_wavelength_derivative_of_index_over_wavelength (nn gg ll : ℝ) (hnn : 0 < nn) (hgg : 0 < gg) (hll : 0 < ll) :
    deriv (fun y ↦ (nn - (gg - nn) * (y - ll) / ll) / y) ll / (nn / ll) = (-gg) / (nn * ll) := by
  have hder : HasDerivAt (fun y ↦ (nn - (gg - nn) * (y - ll) / ll) / y) _ ll :=
    (((((hasDerivAt_id' _).sub_const ll).const_mul (gg - nn)).div_const ll).const_sub nn).fun_div (hasDerivAt_id' _) (by positivity)
  rw [hder.deriv]
  field_simp
  ring

/-- The spacing dependence y·exp(−gg·y) of the averaged coupling, with J₀ linearised, has zero derivative when the increase in spacing y equals the decay length 1/gg. -/
theorem linearised_coupling_stationary_at_decay_length (gg : ℝ) (hgg : 0 < gg) :
    deriv (fun y ↦ y * exp ((-gg) * y)) (1 / gg) = 0 := by
  have hder : HasDerivAt (fun y ↦ y * exp ((-gg) * y)) _ (1 / gg) :=
    (hasDerivAt_id' _).fun_mul ((hasDerivAt_id' _).const_mul (-gg)).exp
  rw [hder.deriv]
  field_simp
  ring

end PhaseModulationAndCrosstalkSensitivityOf
